import Mathlib

/-!
# BCl yield and density in a stirred BCl₃ plasma under a change of pumping speed

A stirred reactor is fed with BCl₃, which electron impact dissociates stepwise to BCl₂, BCl and B. The premises are a steady state, uniform composition, irreversible steps with the same rate coefficient, no wall losses or wall production, and one pumping speed for all species.

The variable x is the dissociation frequency of a molecule times its residence time. The BCl yield, the fraction of the fed boron that leaves as BCl, is then x²/(1 + x)³. Its logarithmic slope is the derivative of ln(yield) with respect to ln x. The number g is a factor that sets the distance from x = 2, at x = 2/g or x = 2g.

The number f is the initial pumping speed divided by the new one. Feed, volume, electron density and rate coefficient stay fixed, and the reactor starts at x = 1, so the new value of x is f. The BCl density is proportional to x³/(1 + x)³.
-/

open Real

namespace BclYieldAndDensityInA

/-- The derivative of the logarithmic slope (2 − x)/(1 + x) with respect to ln x is −3x/(1 + x)². -/
theorem deriv_of_log_slope_wrt_log_x (x : ℝ) (hx : 0 < x) :
    x * deriv (fun x ↦ (2 - x) / (1 + x)) x = (-3) * x / (1 + x) ^ 2 := by
  have hder : HasDerivAt (fun x ↦ (2 - x) / (1 + x)) _ x :=
    ((hasDerivAt_id' _).const_sub 2).fun_div ((hasDerivAt_id' _).const_add 1) (by positivity)
  rw [hder.deriv]
  ring

/-- At x = 2/g, the logarithmic slope of the BCl yield equals 2(g − 1)/(g + 2). -/
theorem log_slope_at_two_div_g (g : ℝ) (hg : 0 < g) :
    (2 - 2 / g) / (1 + 2 / g) = 2 * (g - 1) / (g + 2) := by
  field_simp

/-- At x = 2g, the logarithmic slope of the BCl yield equals −2(g − 1)/(2g + 1). -/
theorem log_slope_at_two_mul_g (g : ℝ) (hg : 0 < g) :
    (2 - 2 * g) / (1 + 2 * g) = (-2) * (g - 1) / (2 * g + 1) := by
  ring

/-- The difference (1 + f)³ − 8f², which is zero when the new BCl yield equals the initial one, factors into (f − 1)(f² − 4f − 1). -/
theorem equal_yield_polynomial_factorization (f : ℝ) (hf : 0 < f) :
    (1 + f) ^ 3 - 8 * f ^ 2 = (f - 1) * (f ^ 2 - 4 * f - 1) := by
  ring

end BclYieldAndDensityInA
